import Mathlib

/-!
# Distance between memory-chip fingerprints with position-dependent bias

A fingerprint is the string of bits read from fixed positions of a memory chip after power-up. Two chips of the same layout have the same probability p of reading 1 at a given position, and their bits there are independent. They disagree there with probability e1 = 2p(1 − p). The values of p over all positions form the profile.

In a model DRAM, a fraction f of the positions are anti-cells, which read 1 with probability 1 − a. The rest are true cells, which read 1 with probability a. Pb and Wb are the mean and variance of this profile over positions. The expected fraction of differing bits between two chips (fractional Hamming distance) is 2Pb(1 − Pb) − 2Wb; this formula and the one for e1 are taken as given. The theorems assume that p, a and f are positive.
-/

open Real

namespace DistanceBetweenMemoryChipFingerprintsWith

/-- The probability e1 = 2p(1 − p) that two chips disagree at one position equals 1/2 − (1 − 2p)²/2. -/
theorem disagreement_probability_eq_half_minus_square (p e1 : ℝ) (hp : 0 < p) (ee1 : e1 = 2 * p * (1 - p)) :
    e1 = 1 / 2 - (1 - 2 * p) ^ 2 / 2 := by
  subst ee1
  ring

/-- The profile with value a on the fraction 1 − f of the positions and value 1 − a on the fraction f has variance Wb = f(1 − f)(1 − 2a)². -/
theorem variance_of_true_and_anti_cell_profile (a f Pb Wb : ℝ) (ha : 0 < a) (hf : 0 < f) (ePb : Pb = (1 - f) * a + f * (1 - a))
    (eWb : Wb = (1 - f) * (a - Pb) ^ 2 + f * (1 - a - Pb) ^ 2) :
    Wb = f * (1 - f) * (1 - 2 * a) ^ 2 := by
  subst eWb ePb
  ring

/-- For the profile of true cells and anti-cells, the expression 2Pb(1 − Pb) − 2Wb for the expected fractional Hamming distance equals 2a(1 − a), which does not depend on the anti-cell fraction f. -/
theorem expected_distance_independent_of_anti_cell_fraction (a f Pb Wb : ℝ) (ha : 0 < a) (hf : 0 < f) (ePb : Pb = (1 - f) * a + f * (1 - a))
    (eWb : Wb = (1 - f) * (a - Pb) ^ 2 + f * (1 - a - Pb) ^ 2) :
    2 * Pb * (1 - Pb) - 2 * Wb = 2 * a * (1 - a) := by
  subst eWb ePb
  ring

end DistanceBetweenMemoryChipFingerprintsWith
